import Mathlib

/-!
# Photon count at the bottom of a resist film: dependence on thickness and absorption coefficient

Light enters a uniform resist film at normal incidence and decays as exp(−a·z), without scattering, reflection or change of absorption during exposure. Here a is the absorption coefficient, z the depth below the illuminated surface, t the film thickness, t1 a reference thickness, and P the mean number of incident photons per unit area. Absorptions are counted in a cell of fixed area S and height d resting on the substrate. For a thin cell (d ≪ t, a·d ≪ 1) the mean count is N = P·S·d·a·exp(−a·t); for any height d < t it is P·S·exp(−a·t)·(exp(a·d) − 1). With Poisson statistics, the relative photon noise is 1/√N. The prefactor K = P·S·d/t depends on the thickness; Kf is a constant put in its place, which misrepresents the count when t varies. All variables are positive.
-/

open Real

namespace PhotonCountAtTheBottomOf

/-- The loss of photon fluence per unit depth, which is the mean number of photons absorbed per unit volume at depth z, equals P·a·exp(−a·z). -/
theorem absorbed_density_from_fluence_loss (a z P : ℝ) (ha : 0 < a) (hz : 0 < z) (hP : 0 < P) :
    -deriv (fun z ↦ P * exp ((-a) * z)) z = P * a * exp ((-a) * z) := by
  have hder : HasDerivAt (fun z ↦ P * exp ((-a) * z)) _ z :=
    ((hasDerivAt_id' _).const_mul (-a)).exp.const_mul P
  rw [hder.deriv]
  ring

/-- The thin-cell count N can be written as K·x·exp(−x), with the optical thickness x = a·t and the prefactor K = P·S·d/t. -/
theorem bottom_count_in_terms_of_optical_thickness (a t d P S : ℝ) (ha : 0 < a) (ht : 0 < t) (hd : 0 < d) (hP : 0 < P) (hS : 0 < S) :
    P * S * d / t * (a * t) * exp ((-a) * t) = P * S * d * a * exp ((-a) * t) := by
  field_simp

/-- With the prefactor frozen at a constant Kf, the curve Kf·a·t·exp(−a·t) has the derivative Kf·a·(1 − a·t)·exp(−a·t) with respect to the thickness t. -/
theorem thickness_derivative_of_frozen_prefactor_curve (a t Kf : ℝ) (ha : 0 < a) (ht : 0 < t) (hKf : 0 < Kf) :
    deriv (fun t ↦ Kf * a * t * exp ((-a) * t)) t = Kf * a * (1 - a * t) * exp ((-a) * t) := by
  have hder : HasDerivAt (fun t ↦ Kf * a * t * exp ((-a) * t)) _ t :=
    ((hasDerivAt_id' _).const_mul (Kf * a)).fun_mul ((hasDerivAt_id' _).const_mul (-a)).exp
  rw [hder.deriv]
  ring

/-- The derivative of the count N with respect to the thickness is the frozen-prefactor slope K·a·(1 − a·t)·exp(−a·t) minus the further term K·a·exp(−a·t), where K = P·S·d/t. -/
theorem thickness_derivative_of_count_as_two_terms (a t d P S : ℝ) (ha : 0 < a) (ht : 0 < t) (hd : 0 < d) (hP : 0 < P) (hS : 0 < S) :
    deriv (fun t ↦ P * S * d * a * exp ((-a) * t)) t = P * S * d / t * a * (1 - a * t) * exp ((-a) * t) - P * S * d / t * a * exp ((-a) * t) := by
  have hder : HasDerivAt (fun t ↦ P * S * d * a * exp ((-a) * t)) _ t :=
    ((hasDerivAt_id' _).const_mul (-a)).exp.const_mul (P * S * d * a)
  rw [hder.deriv]
  field_simp
  ring

/-- The derivative of the count N with respect to the thickness equals −K·a·x·exp(−x), with K = P·S·d/t and x = a·t. -/
theorem thickness_derivative_of_count_in_terms_of_optical_thickness (a t d P S : ℝ) (ha : 0 < a) (ht : 0 < t) (hd : 0 < d) (hP : 0 < P) (hS : 0 < S) :
    deriv (fun t ↦ P * S * d * a * exp ((-a) * t)) t = (-(P * S * d / t)) * a * (a * t) * exp ((-a) * t) := by
  have hder : HasDerivAt (fun t ↦ P * S * d * a * exp ((-a) * t)) _ t :=
    ((hasDerivAt_id' _).const_mul (-a)).exp.const_mul (P * S * d * a)
  rw [hder.deriv]
  field_simp

/-- At fixed absorption coefficient, the derivative of the count N with respect to the thickness equals −a·N. -/
theorem thickness_derivative_of_count_eq_neg_absorption_mul_count (a t d P S : ℝ) (ha : 0 < a) (ht : 0 < t) (hd : 0 < d) (hP : 0 < P) (hS : 0 < S) :
    deriv (fun t ↦ P * S * d * a * exp ((-a) * t)) t = (-a) * (P * S * d * a * exp ((-a) * t)) := by
  have hder : HasDerivAt (fun t ↦ P * S * d * a * exp ((-a) * t)) _ t :=
    ((hasDerivAt_id' _).const_mul (-a)).exp.const_mul (P * S * d * a)
  rw [hder.deriv]
  ring

/-- The curve obtained by freezing the prefactor at its value P·S·d/t1 for the reference thickness equals the count N at thickness t multiplied by t/t1. -/
theorem frozen_prefactor_curve_eq_count_mul_thickness_ratio (a t t1 d P S : ℝ) (ha : 0 < a) (ht : 0 < t) (ht1 : 0 < t1) (hd : 0 < d) (hP : 0 < P)
    (hS : 0 < S) :
    P * S * d / t1 * a * t * exp ((-a) * t) = t / t1 * P * S * d * a * exp ((-a) * t) := by
  ring

/-- At fixed thickness, the derivative of the count N with respect to the absorption coefficient a equals P·S·d·(1 − a·t)·exp(−a·t). -/
theorem absorption_coefficient_derivative_of_count (a t d P S : ℝ) (ha : 0 < a) (ht : 0 < t) (hd : 0 < d) (hP : 0 < P) (hS : 0 < S) :
    deriv (fun a ↦ P * S * d * a * exp ((-a) * t)) a = P * S * d * (1 - a * t) * exp ((-a) * t) := by
  have hder : HasDerivAt (fun a ↦ P * S * d * a * exp ((-a) * t)) _ a :=
    ((hasDerivAt_id' _).const_mul (P * S * d)).fun_mul ((hasDerivAt_id' _).fun_neg.mul_const t).exp
  rw [hder.deriv]
  ring

/-- At fixed thickness, the derivative of the count N with respect to the absorption coefficient vanishes at a = 1/t. -/
theorem count_stationary_at_absorption_coefficient_inverse_thickness (t d P S : ℝ) (ht : 0 < t) (hd : 0 < d) (hP : 0 < P) (hS : 0 < S) :
    deriv (fun a ↦ P * S * d * a * exp ((-a) * t)) (1 / t) = 0 := by
  have hder : HasDerivAt (fun a ↦ P * S * d * a * exp ((-a) * t)) _ (1 / t) :=
    ((hasDerivAt_id' _).const_mul (P * S * d)).fun_mul ((hasDerivAt_id' _).fun_neg.mul_const t).exp
  rw [hder.deriv]
  field_simp
  ring

/-- At fixed thickness, the logarithmic derivative of the count with respect to the absorption coefficient, a·∂(ln N)/∂a, equals 1 − a·t. -/
theorem log_derivative_of_count_in_absorption_coefficient (a t d P S : ℝ) (ha : 0 < a) (ht : 0 < t) (hd : 0 < d) (hP : 0 < P) (hS : 0 < S) :
    a * deriv (fun a ↦ log (P * S * d * a * exp ((-a) * t))) a = 1 - a * t := by
  have hder : HasDerivAt (fun a ↦ log (P * S * d * a * exp ((-a) * t))) _ a :=
    (((hasDerivAt_id' _).const_mul (P * S * d)).fun_mul ((hasDerivAt_id' _).fun_neg.mul_const t).exp).log (by positivity)
  rw [hder.deriv]
  field_simp
  ring

/-- At fixed absorption coefficient, the logarithmic derivative of the count with respect to the thickness, t·∂(ln N)/∂t, equals −a·t. -/
theorem log_derivative_of_count_in_thickness (a t d P S : ℝ) (ha : 0 < a) (ht : 0 < t) (hd : 0 < d) (hP : 0 < P) (hS : 0 < S) :
    t * deriv (fun t ↦ log (P * S * d * a * exp ((-a) * t))) t = (-a) * t := by
  have hder : HasDerivAt (fun t ↦ log (P * S * d * a * exp ((-a) * t))) _ t :=
    (((hasDerivAt_id' _).const_mul (-a)).exp.const_mul (P * S * d * a)).log (by positivity)
  rw [hder.deriv]
  field_simp

/-- The count P·S·exp(−a·t)·(exp(a·d) − 1) in a bottom cell of finite height d has the derivative P·S·exp(−a·t)·(t − (t − d)·exp(a·d)) with respect to the absorption coefficient a. -/
theorem absorption_coefficient_derivative_of_finite_cell_count (a t d P S : ℝ) (ha : 0 < a) (ht : 0 < t) (hd : 0 < d) (hP : 0 < P) (hS : 0 < S) :
    deriv (fun a ↦ P * S * exp ((-a) * t) * (exp (a * d) - 1)) a = P * S * exp ((-a) * t) * (t - (t - d) * exp (a * d)) := by
  have hder : HasDerivAt (fun a ↦ P * S * exp ((-a) * t) * (exp (a * d) - 1)) _ a :=
    (((hasDerivAt_id' _).fun_neg.mul_const t).exp.const_mul (P * S)).fun_mul (((hasDerivAt_id' _).mul_const d).exp.sub_const 1)
  rw [hder.deriv]
  ring

end PhotonCountAtTheBottomOf
